import Mathlib

/-!
# Charge of a conducting liquid in a full, grounded tank

A stream of liquid carries charge into a full, grounded metal tank at the constant rate J, and liquid leaves at the same volume rate at which it enters. Mixing is ideal, so the charge density is the same throughout the tank and in the outgoing liquid. Permittivity and conductivity are uniform and constant, and diffusion of charge is neglected.

The relaxation time ta is the permittivity divided by the conductivity, and the residence time tr is the liquid volume divided by the volume flow rate. When the liquid holds the net charge Q, conduction removes charge at the rate Q/ta and the outflow at the rate Q/tr. The combined time is Tc = 1/(1/ta + 1/tr). Q0 is the charge at time zero, and Qt = J·Tc + (Q0 − J·Tc)·exp(−t/Tc) is the charge at time t.
-/

open Real

namespace ChargeOfAConductingLiquidIn

/-- The time derivative of the charge at time t equals the incoming current J minus the conduction current Qt/ta and the current Qt/tr carried out by the liquid. -/
theorem charge_satisfies_balance_equation (J ta tr t Q0 Tc Qt : ℝ) (hJ : 0 < J) (hta : 0 < ta) (htr : 0 < tr) (ht : 0 < t)
    (hQ0 : 0 < Q0) (eTc : Tc = 1 / (1 / ta + 1 / tr))
    (eQt : Qt = J * Tc + (Q0 - J * Tc) * exp ((-t) / Tc)) :
    deriv (fun t ↦ J * (1 / (1 / ta + 1 / tr)) + (Q0 - J * (1 / (1 / ta + 1 / tr))) * exp ((-t) / (1 / (1 / ta + 1 / tr)))) t = J - Qt / ta - Qt / tr := by
  subst eQt eTc
  have hder : HasDerivAt (fun t ↦ J * (1 / (1 / ta + 1 / tr)) + (Q0 - J * (1 / (1 / ta + 1 / tr))) * exp ((-t) / (1 / (1 / ta + 1 / tr)))) _ t :=
    (((hasDerivAt_id' _).fun_neg.div_const (1 / (1 / ta + 1 / tr))).exp.const_mul (Q0 - J * (1 / (1 / ta + 1 / tr)))).const_add (J * (1 / (1 / ta + 1 / tr)))
  rw [hder.deriv]
  field_simp
  ring

/-- At time zero, the expression for the charge as a function of time takes the value Q0. -/
theorem charge_at_time_zero_eq_initial_charge (J ta tr Q0 : ℝ) (hJ : 0 < J) (hta : 0 < ta) (htr : 0 < tr) (hQ0 : 0 < Q0) :
    J * (1 / (1 / ta + 1 / tr)) + (Q0 - J * (1 / (1 / ta + 1 / tr))) * exp ((-0) / (1 / (1 / ta + 1 / tr))) = Q0 := by
  norm_num

end ChargeOfAConductingLiquidIn
